import Mathlib

/-!
# Unburned CO and H₂ in the oxygen balance of a burn abater

An abater burns exhaust gas containing carbon, hydrogen and fluorine. All fluorine leaves as HF. The remaining hydrogen leaves as H₂O or H₂, and the carbon as CO₂ or CO; any other elements are fully converted to their final products. The outlet composition is taken to be frozen at the equilibrium CO₂ + H₂ ⇌ CO + H₂O of ideal gases, with equilibrium constant k, held fixed.

The variable x is the fraction of the carbon that leaves as CO. The fraction of the hydrogen not bound in HF that leaves as H₂ is then x / (x + k(1 − x)). In the second theorem, cc is the feed rate of carbon atoms, and ww is half the difference between the feed rates of hydrogen and fluorine atoms, which is the rate of H₂O molecules at full conversion.
-/

open Real

namespace UnburnedCoAndHInThe

/-- The derivative of the H₂ fraction with respect to the CO fraction x, taken at x = 0, is 1/k. -/
theorem deriv_h2_fraction_at_zero_co (k : ℝ) (hk : 0 < k) (hne : 0 + k * (1 - 0) ≠ 0) :
    deriv (fun x ↦ x / (x + k * (1 - x))) 0 = 1 / k := by
  have hder : HasDerivAt (fun x ↦ x / (x + k * (1 - x))) _ 0 :=
    (hasDerivAt_id' _).fun_div ((hasDerivAt_id' _).fun_add (((hasDerivAt_id' _).const_sub 1).const_mul k)) (by positivity)
  rw [hder.deriv]
  field_simp
  ring

/-- The amount by which the O₂ consumption rate falls short of its full-conversion value is half the sum of the CO and H₂ outlet rates. Its derivative with respect to the CO fraction x, taken at x = 0, is (cc + ww/k)/2. -/
theorem deriv_o2_consumption_deficit_at_zero_co (k cc ww : ℝ) (hk : 0 < k) (hcc : 0 < cc) (hww : 0 < ww) (hne : 0 + k * (1 - 0) ≠ 0) :
    deriv (fun x ↦ (x * cc + ww * x / (x + k * (1 - x))) / 2) 0 = (cc + ww / k) / 2 := by
  have hder : HasDerivAt (fun x ↦ (x * cc + ww * x / (x + k * (1 - x))) / 2) _ 0 :=
    (((hasDerivAt_id' _).mul_const cc).fun_add (((hasDerivAt_id' _).const_mul ww).fun_div ((hasDerivAt_id' _).fun_add (((hasDerivAt_id' _).const_sub 1).const_mul k)) (by positivity))).div_const 2
  rw [hder.deriv]
  field_simp
  ring

end UnburnedCoAndHInThe
